import Mathlib

/-!
# Ionisation of phenol sites on a resist chain in hydroxide solution

A resist chain with free phenol sites is at ionisation equilibrium in a solution whose hydroxide concentration, divided by 1 mol/L, is y.

For one ionisation step, hydroxide removes the proton at rate kf·y and water returns it at rate kr. The proton also leaves without hydroxide at rate kd and returns from H⁺ at rate kd·kr/(kf·y), as detailed balance of each reaction requires.

The four-site chain has its sites in a row. A state with k ionised sites and b neighbouring ionised pairs has weight (Ks·y)ᵏqᵇ, where Ks is the effective ionisation constant and q the repulsion factor per pair. The weights sum to low for k ≤ 2, top for k ≥ 3 and Zall for all states; lowk and topk are the first two sums with each weight multiplied by k. The mean of k is kall over all chains and kcond over those with k ≥ 3.
-/

open Real

namespace IonisationOfPhenolSitesOnA

/-- The ratio of the total ionisation rate to the total reverse rate, with both reactions included, equals the ratio for the hydroxide reaction alone, kf·y/kr. -/
theorem total_rate_ratio_eq_hydroxide_rate_ratio (y kf kd kr : ℝ) (hy : 0 < y) (hkf : 0 < kf) (hkd : 0 < kd) (hkr : 0 < kr) :
    (kf * y + kd) / (kr + kd * kr / kf / y) = kf * y / kr := by
  field_simp

/-- In the four-site chain, take the mean number of ionised sites among chains with at least three, minus the mean over all chains. This difference equals the fraction of chains with fewer than three ionised sites, times the difference between the means of the two groups. -/
theorem four_site_mean_difference_eq_fraction_mul_group_difference (y Ks q low top Zall lowk topk kall kcond : ℝ) (hy : 0 < y) (hKs : 0 < Ks) (hq : 0 < q)
    (elow : low = 1 + 4 * Ks * y + (3 + 3 * q) * Ks ^ 2 * y ^ 2)
    (etop : top = (2 * q + 2 * q ^ 2) * Ks ^ 3 * y ^ 3 + q ^ 3 * Ks ^ 4 * y ^ 4)
    (eZall : Zall = low + top) (elowk : lowk = 4 * Ks * y + 2 * (3 + 3 * q) * Ks ^ 2 * y ^ 2)
    (etopk : topk = 3 * (2 * q + 2 * q ^ 2) * Ks ^ 3 * y ^ 3 + 4 * q ^ 3 * Ks ^ 4 * y ^ 4)
    (ekall : kall = (lowk + topk) / Zall) (ekcond : kcond = topk / top) :
    (1 - top / Zall) * (kcond - lowk / low) = kcond - kall := by
  subst ekcond ekall etopk elowk eZall etop elow
  field_simp
  ring

end IonisationOfPhenolSitesOnA
